import Mathlib

/-!
# Kraitchman's equation for a rigid linear O–C–S chain

A linear molecule O–C–S consists of point masses m1 (O), m2 (C) and m3 (S), with total mass Mt and bond lengths r1 (CO) and r2 (CS). All masses and bond lengths are positive. The signed positions pO, pC and pS are measured from this parent molecule's centre of mass, along the axis pointing from O to S. The moment of inertia about a perpendicular axis through the centre of mass is written as the quadratic form Ieq = T11·r1² + 2·T12·r1·r2 + T22·r2², where T11 = m1(m2 + m3)/Mt, T12 = m1·m3/Mt and T22 = m3(m1 + m2)/Mt. Isotopic substitution adds a mass dm > 0 to one atom and is assumed to leave both bond lengths unchanged. The substituted molecule's moment, about its own centre of mass, is the same quadratic form with the new masses.
-/

open Real

namespace KraitchmanSEquationForARigid

/-- The sum of each atom's mass times its squared distance from the centre of mass equals the quadratic form Ieq in the two bond lengths. -/
theorem moment_of_inertia_eq_bond_length_quadratic_form (m1 m2 m3 r1 r2 Mt T11 T12 T22 Ieq pC pO pS : ℝ) (hm1 : 0 < m1) (hm2 : 0 < m2)
    (hm3 : 0 < m3) (hr1 : 0 < r1) (hr2 : 0 < r2) (eMt : Mt = m1 + m2 + m3)
    (eT11 : T11 = m1 * (m2 + m3) / Mt) (eT12 : T12 = m1 * m3 / Mt)
    (eT22 : T22 = m3 * (m1 + m2) / Mt)
    (eIeq : Ieq = T11 * r1 ^ 2 + 2 * T12 * r1 * r2 + T22 * r2 ^ 2)
    (epC : pC = (m1 * r1 - m3 * r2) / Mt) (epO : pO = (-(m2 * r1 + m3 * (r1 + r2))) / Mt)
    (epS : pS = (m1 * (r1 + r2) + m2 * r2) / Mt) :
    m1 * pO ^ 2 + m2 * pC ^ 2 + m3 * pS ^ 2 = Ieq := by
  subst epS epO epC eIeq eT22 eT12 eT11 eMt
  field_simp
  ring

/-- Adding the mass dm to the oxygen atom at unchanged bond lengths changes the moment of inertia by μ·pO², where μ = Mt·dm/(Mt + dm). -/
theorem kraitchman_equation_oxygen_substitution (m1 m2 m3 r1 r2 dm Mt T11 T12 T22 Ieq pO : ℝ) (hm1 : 0 < m1) (hm2 : 0 < m2)
    (hm3 : 0 < m3) (hr1 : 0 < r1) (hr2 : 0 < r2) (hdm : 0 < dm) (eMt : Mt = m1 + m2 + m3)
    (eT11 : T11 = m1 * (m2 + m3) / Mt) (eT12 : T12 = m1 * m3 / Mt)
    (eT22 : T22 = m3 * (m1 + m2) / Mt)
    (eIeq : Ieq = T11 * r1 ^ 2 + 2 * T12 * r1 * r2 + T22 * r2 ^ 2)
    (epO : pO = (-(m2 * r1 + m3 * (r1 + r2))) / Mt) :
    (m1 + dm) * (m2 + m3) / (m1 + dm + m2 + m3) * r1 ^ 2 + 2 * ((m1 + dm) * m3 / (m1 + dm + m2 + m3)) * r1 * r2 + m3 * (m1 + dm + m2) / (m1 + dm + m2 + m3) * r2 ^ 2 - Ieq = Mt * dm / (Mt + dm) * pO ^ 2 := by
  subst epO eIeq eT22 eT12 eT11 eMt
  field_simp
  ring

/-- Adding the mass dm to the carbon atom at unchanged bond lengths changes the moment of inertia by μ·pC², where μ = Mt·dm/(Mt + dm). -/
theorem kraitchman_equation_carbon_substitution (m1 m2 m3 r1 r2 dm Mt T11 T12 T22 Ieq pC : ℝ) (hm1 : 0 < m1) (hm2 : 0 < m2)
    (hm3 : 0 < m3) (hr1 : 0 < r1) (hr2 : 0 < r2) (hdm : 0 < dm) (eMt : Mt = m1 + m2 + m3)
    (eT11 : T11 = m1 * (m2 + m3) / Mt) (eT12 : T12 = m1 * m3 / Mt)
    (eT22 : T22 = m3 * (m1 + m2) / Mt)
    (eIeq : Ieq = T11 * r1 ^ 2 + 2 * T12 * r1 * r2 + T22 * r2 ^ 2)
    (epC : pC = (m1 * r1 - m3 * r2) / Mt) :
    m1 * (m2 + dm + m3) / (m1 + (m2 + dm) + m3) * r1 ^ 2 + 2 * (m1 * m3 / (m1 + (m2 + dm) + m3)) * r1 * r2 + m3 * (m1 + (m2 + dm)) / (m1 + (m2 + dm) + m3) * r2 ^ 2 - Ieq = Mt * dm / (Mt + dm) * pC ^ 2 := by
  subst epC eIeq eT22 eT12 eT11 eMt
  field_simp
  ring

/-- Adding the mass dm to the sulfur atom at unchanged bond lengths changes the moment of inertia by μ·pS², where μ = Mt·dm/(Mt + dm). -/
theorem kraitchman_equation_sulfur_substitution (m1 m2 m3 r1 r2 dm Mt T11 T12 T22 Ieq pS : ℝ) (hm1 : 0 < m1) (hm2 : 0 < m2)
    (hm3 : 0 < m3) (hr1 : 0 < r1) (hr2 : 0 < r2) (hdm : 0 < dm) (eMt : Mt = m1 + m2 + m3)
    (eT11 : T11 = m1 * (m2 + m3) / Mt) (eT12 : T12 = m1 * m3 / Mt)
    (eT22 : T22 = m3 * (m1 + m2) / Mt)
    (eIeq : Ieq = T11 * r1 ^ 2 + 2 * T12 * r1 * r2 + T22 * r2 ^ 2)
    (epS : pS = (m1 * (r1 + r2) + m2 * r2) / Mt) :
    m1 * (m2 + (m3 + dm)) / (m1 + m2 + (m3 + dm)) * r1 ^ 2 + 2 * (m1 * (m3 + dm) / (m1 + m2 + (m3 + dm))) * r1 * r2 + (m3 + dm) * (m1 + m2) / (m1 + m2 + (m3 + dm)) * r2 ^ 2 - Ieq = Mt * dm / (Mt + dm) * pS ^ 2 := by
  subst epS eIeq eT22 eT12 eT11 eMt
  field_simp
  ring

end KraitchmanSEquationForARigid
